import Mathlib

/-!
# Electron backscatter yield as a function of atomic number

Beam electrons enter a solid layer along its inward surface normal. Each has total path length R, runs straight to depth d, turns there once, and follows a second straight path of length R − d. The layer is thicker than R. The backscatter yield is the number of beam electrons leaving through the entrance surface per incident electron.

Z is the atomic number of the layer, and the model sets d/R = 40/(7Z), so that d/(R − d) = 40/(7Z − 40). The expressions describe the yield for Z > 80/7. An isotropic turn makes all new directions equally likely. For a forward-biased turn, gs is the mean cosine between the new direction and the inward normal, and the probability density of this cosine is taken as exponential and expanded to first order in gs.
-/

open Real

namespace ElectronBackscatterYieldAsAFunction

/-- With d/R = 40/(7Z), the backscatter yield for an isotropic turn, (1 − 2d/R)/(2(1 − d/R)), equals (7Z − 80)/(14Z − 80). -/
theorem isotropic_yield_in_terms_of_atomic_number (Z : ℝ) (hZ : 0 < Z) (hne : 2 * (1 - 40 / (7 * Z)) ≠ 0) (hne1 : 14 * Z - 80 ≠ 0) :
    (1 - 2 * 40 / (7 * Z)) / (2 * (1 - 40 / (7 * Z))) = (7 * Z - 80) / (14 * Z - 80) := by
  grind

/-- With u = d/(R − d) = 40/(7Z − 40), the first-order reduction of the yield by a forward bias, 3·gs·(1 − u²)/4, equals 21·gs·Z·(7Z − 80)/(4(7Z − 40)²). -/
theorem first_order_yield_reduction_in_terms_of_atomic_number (gs Z : ℝ) (hgs : 0 < gs) (hZ : 0 < Z) (hne : 7 * Z - 40 ≠ 0)
    (hne1 : 4 * (7 * Z - 40) ^ 2 ≠ 0) :
    3 * gs * (1 - (40 / (7 * Z - 40)) ^ 2) / 4 = 21 * gs * Z * (7 * Z - 80) / (4 * (7 * Z - 40) ^ 2) := by
  field_simp
  ring

end ElectronBackscatterYieldAsAFunction
